import Mathlib

/-!
# Noise events of a two-pole temporal-contrast pixel: noise correlation and event-rate sensitivity

A temporal-contrast pixel under constant illumination issues an ON noise event whenever its filtered log-intensity signal rises through a threshold. The noise ahead of the filter is white and Gaussian, and the filter consists of two first-order low-pass stages with different angular pole frequencies a and b. For a delay tau ≥ 0, the correlation function of the filtered signal, divided by its variance, is (b·exp(−a·tau) − a·exp(−b·tau))/(b − a). The rms value of the filtered noise is sg, and th is the height of the threshold above the mean signal; both are pure numbers. The mean rate of ON noise events is √(a·b)/(2π) · exp(−th²/(2·sg²)), so at fixed poles the logarithm of the rate depends on sg only through the exponent −th²/(2·sg²).
-/

open Real

namespace NoiseEventsOfATwoPole

/-- For two different poles, the expression for the normalized correlation function of the filtered noise has zero slope with respect to the delay at zero delay. -/
theorem normalized_correlation_deriv_zero_at_zero_delay (a b : ℝ) (ha : 0 < a) (hb : 0 < b) (hne : b - a ≠ 0) :
    deriv (fun tau ↦ (b * exp ((-a) * tau) - a * exp ((-b) * tau)) / (b - a)) 0 = 0 := by
  have hder : HasDerivAt (fun tau ↦ (b * exp ((-a) * tau) - a * exp ((-b) * tau)) / (b - a)) _ 0 :=
    ((((hasDerivAt_id' _).const_mul (-a)).exp.const_mul b).fun_sub (((hasDerivAt_id' _).const_mul (-b)).exp.const_mul a)).div_const (b - a)
  rw [hder.deriv]
  ring

/-- At fixed threshold, the derivative of the event-rate exponent with respect to the rms noise, multiplied by the rms noise, equals the square of the threshold-to-noise ratio. -/
theorem rate_exponent_sensitivity_to_rms_noise (sg th : ℝ) (hsg : 0 < sg) (hth : 0 < th) :
    sg * deriv (fun sg ↦ (-th ^ 2) / (2 * sg ^ 2)) sg = th ^ 2 / sg ^ 2 := by
  have hder : HasDerivAt (fun sg ↦ (-th ^ 2) / (2 * sg ^ 2)) _ sg :=
    (hasDerivAt_const _ (-th ^ 2)).fun_div (((hasDerivAt_id' _).fun_pow 2).const_mul 2) (by positivity)
  rw [hder.deriv]
  field_simp
  ring

end NoiseEventsOfATwoPole
